import Mathlib

/-!
# Self-consistent thermal conductance of a random network of particle contacts

Particles sit on a symmetric lattice with z > 2 neighbours each, and steady heat flow passes only through their contacts. A random fraction p of the contacts has thermal conductance g₀; the others are open (conductance 0) or, in one variant, have the residual conductance r·g₀. Single-bond self-consistency replaces this network by a uniform one with contact conductance gₘ, and x = gₘ/g₀. In the infinite uniform network, the paths between two neighbours other than their direct contact have the conductance w·gₘ, with w = z/2 − 1. A single contact changed to conductance g then has the temperature drop D(w+1)gₘ/(g + w·gₘ), where D is the background drop. Requiring these drops to average to D gives the self-consistency condition ⟨(gₘ − g)/(g + w·gₘ)⟩ = 0. With open contacts, the formulas for gₘ/g₀ apply for p > 2/z.
-/

open Real

namespace SelfConsistentThermalConductanceOfA

/-- For positive w and p, the conductance ratio x = (p(w + 1) − 1)/w satisfies the self-consistency condition for conducting and open contacts, p(x − 1)/(1 + wx) + (1 − p)/w = 0, provided 1 + wx ≠ 0. -/
theorem linear_conductance_solves_self_consistency (w p : ℝ) (hw : 0 < w) (hp : 0 < p) (hne : 1 + w * ((p * (w + 1) - 1) / w) ≠ 0) :
    p * ((p * (w + 1) - 1) / w - 1) / (1 + w * ((p * (w + 1) - 1) / w)) + (1 - p) / w = 0 := by
  field_simp
  ring

/-- The conductance ratio (pz/2 − 1)/(z/2 − 1) equals (p − 2/z)/(1 − 2/z), the form written with the threshold fraction 2/z. -/
theorem conductance_ratio_in_threshold_form (p z : ℝ) (hp : 0 < p) (hz : 0 < z) (hne : z / 2 - 1 ≠ 0) (hne1 : 1 - 2 / z ≠ 0) :
    (p * z / 2 - 1) / (z / 2 - 1) = (p - 2 / z) / (1 - 2 / z) := by
  field_simp

/-- For positive x, w, p and r, the self-consistency average p(x − 1)/(1 + wx) + (1 − p)(x − r)/(r + wx), multiplied by both denominators, equals wx² − Bx − r, where B = p(w + 1) − 1 + r((1 − p)(w + 1) − 1). -/
theorem self_consistency_with_residual_conductance_clears_to_quadratic (x w p r : ℝ) (hx : 0 < x) (hw : 0 < w) (hp : 0 < p) (hr : 0 < r) :
    (p * (x - 1) / (1 + w * x) + (1 - p) * (x - r) / (r + w * x)) * (1 + w * x) * (r + w * x) = w * x ^ 2 - (p * (w + 1) - 1 + r * ((1 - p) * (w + 1) - 1)) * x - r := by
  field_simp
  ring

/-- The share 1 − (1 − p)z/(z − 2) of the mean temperature drop left to the conducting contacts, when each open contact has z/(z − 2) times the mean drop, equals the conductance ratio (p − 2/z)/(1 − 2/z). -/
theorem remaining_drop_share_equals_conductance_ratio (p z : ℝ) (hp : 0 < p) (hz : 0 < z) (hne : z - 2 ≠ 0) (hne1 : 1 - 2 / z ≠ 0) :
    1 - (1 - p) * z / (z - 2) = (p - 2 / z) / (1 - 2 / z) := by
  field_simp
  ring

end SelfConsistentThermalConductanceOfA
